import Mathlib

/-!
# Delay of an emitter follower charging a capacitive load at constant base current

A constant current I feeds the base of an npn emitter follower charging a capacitance C. The base is neutral, initially without excess charge, and has no capacitance; tau is the forward transit time. With stored base charge Q, collector current Q/tau and no hole loss, the load rises by ΔV after a delay θ·tau, where θ + θ²/2 = lam and lam = CΔV/(I·tau).

A recombination current Q/(b·tau), with current gain b, gives the hole balance dy/d(th) = 1 − y/b, where y = Q/(I·tau) and th is time divided by tau.

Alternatively, without hole loss, each hole starts a chain of electrons crossing the base successively with independent residence times. A chain's mean electron count versus age has Laplace transform 1/(s(1−F)), with Laplace variable s and transformed residence-time density F.
-/

open Real

namespace DelayOfAnEmitterFollowerCharging

/-- For every positive dimensionless load lam, the dimensionless delay θ = √(1 + 2·lam) − 1 satisfies the load equation θ + θ²/2 = lam. -/
theorem square_root_delay_solves_load_equation (lam : ℝ) (hlam : 0 < lam) :
    √(1 + 2 * lam) - 1 + (√(1 + 2 * lam) - 1) ^ 2 / 2 = lam := by
  grind

/-- For positive current gain b and positive dimensionless time th, the dimensionless stored charge y = b(1 − exp(−th/b)) satisfies the hole balance with recombination, dy/d(th) = 1 − y/b. -/
theorem stored_charge_satisfies_hole_balance_with_recombination (th b : ℝ) (hth : 0 < th) (hb : 0 < b) :
    deriv (fun th ↦ b * (1 - exp ((-th) / b))) th = 1 - b * (1 - exp ((-th) / b)) / b := by
  have hder : HasDerivAt (fun th ↦ b * (1 - exp ((-th) / b))) _ th :=
    (((hasDerivAt_id' _).fun_neg.div_const b).exp.const_sub 1).const_mul b
  rw [hder.deriv]
  field_simp
  ring

/-- With F = 1/(1 + s·tau), the transform of the exponential residence-time density of mean tau, the expression 1/(s(1 − F)) for the transformed mean electron count of a chain equals 1/s + 1/(s²·tau). This holds for positive s and tau with s(1 − F) ≠ 0. -/
theorem chain_count_transform_for_exponential_residence_time (tau s : ℝ) (htau : 0 < tau) (hs : 0 < s) (hne : s * (1 - 1 / (1 + s * tau)) ≠ 0) :
    1 / (s * (1 - 1 / (1 + s * tau))) = 1 / s + 1 / (s ^ 2 * tau) := by
  field_simp
  ring

end DelayOfAnEmitterFollowerCharging
